import Mathlib

/-!
# Sensitivity of the temperature ceiling for retaining physisorbed molecules

Molecules physisorbed on an inert surface desorb during a purge at constant temperature T. All have the same first-order rate ν·exp(−E/(k_B·T)), with attempt frequency ν and desorption energy E per molecule. Desorption is the only loss, and no molecule arrives from the gas. At least a fraction f of the initial molecules, 0 < f < 1, must remain after the purge duration t. For νt > ln(1/f), this holds up to a ceiling temperature Ts.

The symbols are gg = νt, pp = ln(1/f), uu = E/k_B, Ls = ln(gg/pp) and Ts = uu/Ls, where k_B is the Boltzmann constant.
-/

open Real

namespace SensitivityOfTheTemperatureCeilingFor

/-- The derivative of ln Ts with respect to ln(νt), written as νt times the derivative of Ts with respect to νt, divided by Ts, equals −1/Ls. The quantities E/k_B and f are held fixed. -/
theorem ceiling_elasticity_in_frequency_time_product (gg pp uu Ls Ts : ℝ) (hgg : 0 < gg) (hpp : 0 < pp) (huu : 0 < uu) (hne : Ls ≠ 0)
    (hne1 : Ts ≠ 0) (hne2 : log (gg / pp) ≠ 0) (eLs : Ls = log (gg / pp))
    (eTs : Ts = uu / Ls) :
    gg * deriv (fun gg ↦ uu / log (gg / pp)) gg / Ts = (-1) / Ls := by
  subst eTs eLs
  have hder : HasDerivAt (fun gg ↦ uu / log (gg / pp)) _ gg :=
    (hasDerivAt_const _ uu).fun_div (((hasDerivAt_id' _).div_const pp).log (by positivity)) hne2
  rw [hder.deriv]
  field_simp
  ring

/-- The derivative of ln Ts with respect to ln f, written as minus the derivative of Ts with respect to ln(1/f), divided by Ts, equals −1/(ln(1/f)·Ls). The quantities E/k_B and νt are held fixed. -/
theorem ceiling_elasticity_in_required_fraction (gg pp uu Ls Ts : ℝ) (hgg : 0 < gg) (hpp : 0 < pp) (huu : 0 < uu) (hne : Ls ≠ 0)
    (hne1 : Ts ≠ 0) (hne2 : log (gg / pp) ≠ 0) (hne3 : pp * Ls ≠ 0)
    (eLs : Ls = log (gg / pp)) (eTs : Ts = uu / Ls) :
    (-deriv (fun pp ↦ uu / log (gg / pp)) pp) / Ts = (-1) / (pp * Ls) := by
  subst eTs eLs
  have hder : HasDerivAt (fun pp ↦ uu / log (gg / pp)) _ pp :=
    (hasDerivAt_const _ uu).fun_div (((hasDerivAt_const _ gg).fun_div (hasDerivAt_id' _) (by positivity)).log (by positivity)) hne2
  rw [hder.deriv]
  field_simp
  ring

end SensitivityOfTheTemperatureCeilingFor
